import Mathlib

/-!
# Two identities for the Mason–Young–Tracy decomposition of Hotelling's T²

For an ordered set of Gaussian sensor readings, Hotelling's T² is a sum of terms, each the squared standardised residual of one sensor regressed on those before it.

In the first theorem, q and v are the standardised residuals of two adjacent sensors, each regressed on the sensors preceding both, and u is the correlation of these residuals. The sensor with residual q comes first.

In the second, the mean and covariance are estimated from n independent in-control runs, and k is a sensor's position in the ordering. By Hotelling's theorem, taken as a premise, the first k terms for a new independent in-control run have a sum with mean ((n² − 1)/n)·k/(n − k − 2) when n > k + 2. The mean of term k is the difference of two successive such means. Both theorems are algebraic identities in real variables.
-/

open Real

namespace TwoIdentitiesForTheMasonYoung

/-- For a positive correlation u with u² ≠ 1, the contribution q² + (v − uq)²/(1 − u²) of two adjacent sensors to T² equals (q + v)²/(2(1 + u)) + (q − v)²/(2(1 − u)), which is symmetric in q and v. -/
theorem pair_contribution_eq_sum_and_difference_squares (q v u : ℝ) (hu : 0 < u) (hne : 1 - u ^ 2 ≠ 0) (hne1 : 2 * (1 - u) ≠ 0) :
    q ^ 2 + (v - u * q) ^ 2 / (1 - u ^ 2) = (q + v) ^ 2 / (2 * (1 + u)) + (q - v) ^ 2 / (2 * (1 - u)) := by
  grind

/-- For positive k and n with nonzero denominators, k/(n − k − 2) − (k − 1)/(n − k − 1) = (n − 2)/((n − k − 1)(n − k − 2)). The left side is the difference between the expressions for the mean T² of the first k and the first k − 1 sensors, without their common factor (n² − 1)/n. -/
theorem difference_of_successive_mean_factors (k n : ℝ) (hk : 0 < k) (hn : 0 < n) (hne : n - k - 2 ≠ 0) (hne1 : n - k - 1 ≠ 0)
    (hne2 : (n - k - 1) * (n - k - 2) ≠ 0) :
    k / (n - k - 2) - (k - 1) / (n - k - 1) = (n - 2) / ((n - k - 1) * (n - k - 2)) := by
  field_simp
  ring

end TwoIdentitiesForTheMasonYoung
